import Mathlib

/-!
# Approximate condition number of the screened discrete Poisson operator

Poisson's equation for a semiconductor with Boltzmann carriers, permittivity ε, temperature T and fixed end potentials is discretised by three-point differences. Ls is the region's length, hs the mesh width, nis the intrinsic density, Cs the net ionised doping, and gs = q²/(εk_BT), with q the elementary charge. The reduced potential u = qψ/(k_BT) equals uC at a node and uL, uR at its neighbours; the electron and hole densities there are nis·exp(uC) and nis·exp(−uC).

For uniform doping and neutral interior nodes, ld is the Debye length, 1/ld² = gs·√(Cs² + 4nis²), and the Newton matrix has condition number (cos²θ + s)/(sin²θ + s), where θ = π·hs/(2Ls) and s = hs²/(4ld²). Replacing cos θ by 1 and sin θ by θ defines the approximation κ_a = (1 + s)/(θ² + s). Its saturation value for long regions is κ_∞ = 1 + 4ld²/hs².
-/

open Real

namespace ApproximateConditionNumberOfTheScreened

/-- The derivative of the discrete Poisson residual at a node with respect to that node's reduced potential uC is 2/hs² plus the screening term gs·2·nis·cosh(uC). -/
theorem newton_matrix_diagonal_entry (uL uC uR hs gs nis Cs : ℝ) (hhs : 0 < hs) (hgs : 0 < gs) (hnis : 0 < nis) (hCs : 0 < Cs) :
    deriv (fun uC ↦ (2 * uC - uL - uR) / hs ^ 2 + gs * (nis * exp uC - nis * exp (-uC) - Cs)) uC = 2 / hs ^ 2 + gs * 2 * nis * cosh uC := by
  have hder : HasDerivAt (fun uC ↦ (2 * uC - uL - uR) / hs ^ 2 + gs * (nis * exp uC - nis * exp (-uC) - Cs)) _ uC :=
    (((((hasDerivAt_id' _).const_mul 2).sub_const uL).sub_const uR).div_const (hs ^ 2)).fun_add (((((hasDerivAt_id' _).exp.const_mul nis).fun_sub ((hasDerivAt_id' _).fun_neg.exp.const_mul nis)).sub_const Cs).const_mul gs)
  rw [hder.deriv]
  simp only [Real.sinh_eq, Real.cosh_eq, Real.tanh_eq_sinh_div_cosh]
  field_simp
  ring

/-- Written in terms of mesh width, region length and Debye length, the approximate condition number κ_a = (1 + s)/(θ² + s) equals (4/hs² + 1/ld²)/(π²/Ls² + 1/ld²). -/
theorem approx_condition_number_in_terms_of_lengths (hs Ls ld : ℝ) (hhs : 0 < hs) (hLs : 0 < Ls) (hld : 0 < ld) :
    (1 + hs ^ 2 / (4 * ld ^ 2)) / ((π * hs / (2 * Ls)) ^ 2 + hs ^ 2 / (4 * ld ^ 2)) = (4 / hs ^ 2 + 1 / ld ^ 2) / (π ^ 2 / Ls ^ 2 + 1 / ld ^ 2) := by
  field_simp
  ring

/-- The approximate condition number κ_a equals the saturation value κ_∞ divided by 1 + (π·ld/Ls)². -/
theorem approx_condition_number_saturation_form (hs Ls ld : ℝ) (hhs : 0 < hs) (hLs : 0 < Ls) (hld : 0 < ld) :
    (4 / hs ^ 2 + 1 / ld ^ 2) / (π ^ 2 / Ls ^ 2 + 1 / ld ^ 2) = (1 + 4 * ld ^ 2 / hs ^ 2) / (1 + (π * ld / Ls) ^ 2) := by
  field_simp
  ring

/-- For a region of length π·ld, the approximate condition number κ_a is one half of the saturation value κ_∞. -/
theorem approx_condition_number_half_saturated_at_pi_debye_lengths (hs ld : ℝ) (hhs : 0 < hs) (hld : 0 < ld) :
    (4 / hs ^ 2 + 1 / ld ^ 2) / (π ^ 2 / (π * ld) ^ 2 + 1 / ld ^ 2) = (1 + 4 * ld ^ 2 / hs ^ 2) / 2 := by
  field_simp
  ring

/-- For a region of length 3π·ld, the approximate condition number κ_a is nine tenths of the saturation value κ_∞. -/
theorem approx_condition_number_nine_tenths_saturated_at_three_pi_debye_lengths (hs ld : ℝ) (hhs : 0 < hs) (hld : 0 < ld) :
    (4 / hs ^ 2 + 1 / ld ^ 2) / (π ^ 2 / (3 * π * ld) ^ 2 + 1 / ld ^ 2) = 9 * (1 + 4 * ld ^ 2 / hs ^ 2) / 10 := by
  field_simp
  ring

end ApproximateConditionNumberOfTheScreened
